import Mathlib

/-!
# Spinodal of a van der Waals liquid

A van der Waals fluid obeys P = Rg·T/(V − b) − a/V², where P is the pressure, T the absolute temperature, V the molar volume and Rg the molar gas constant. The constants a (attraction) and b (excluded volume per mole) are positive, and the critical temperature is 8a/(27·Rg·b). On the spinodal, the derivative of P with respect to V at constant T vanishes. Ts and Ps are the temperature and pressure on the spinodal at molar volume V, with the formulas Ts = 2a(V − b)²/(Rg·V³) and Ps = a(V − 2b)/V³ taken as premises.
-/

open Real

namespace SpinodalOfAVanDerWaals

/-- For a van der Waals fluid, 27/32 of the critical temperature equals a/(4·Rg·b). -/
theorem temperature_at_27_32_of_critical (a b Rg : ℝ) (ha : 0 < a) (hb : 0 < b) (hRg : 0 < Rg) :
    27 * (8 * a / (27 * Rg * b)) / 32 = a / (4 * Rg * b) := by
  ring

/-- At molar volume V and the spinodal temperature Ts, the van der Waals equation gives the spinodal pressure Ps. -/
theorem vdw_pressure_at_spinodal_temperature (V a b Rg Ps Ts : ℝ) (hV : 0 < V) (ha : 0 < a) (hb : 0 < b) (hRg : 0 < Rg)
    (hne : V - b ≠ 0) (ePs : Ps = a * (V - 2 * b) / V ^ 3)
    (eTs : Ts = 2 * a * (V - b) ^ 2 / (Rg * V ^ 3)) :
    Rg * Ts / (V - b) - a / V ^ 2 = Ps := by
  subst eTs ePs
  field_simp
  ring

/-- At the molar volume 2b, the formula for the spinodal temperature gives a/(4·Rg·b). -/
theorem spinodal_temperature_at_twice_b (a b Rg : ℝ) (ha : 0 < a) (hb : 0 < b) (hRg : 0 < Rg) :
    2 * a * (2 * b - b) ^ 2 / (Rg * (2 * b) ^ 3) = a / (4 * Rg * b) := by
  field_simp
  ring

end SpinodalOfAVanDerWaals
